import Mathlib

/-!
# Slope factor of a double-gate film: dependence on the electron centroid and the thicknesses

An undoped semiconductor film of thickness ts lies between two oxides with ideal gates. The premises are a long channel, weak inversion, no holes or traps, Boltzmann electrons and constant mobility. A1 and A2 are the front and back oxide thicknesses, each multiplied by the film-to-oxide permittivity ratio. The electron centroid lies at distance xs from the front surface and ds = ts−xs from the back surface; at zero field xs = ts/2. The slope factor nn, the front-gate swing at fixed back-gate voltage divided by ln(10)kT/q, is taken as (ts+A1+A2)/(ts−xs+A2).

In the last theorem, xs is the depth of a sheet of N electrons per unit area. At fixed gate voltages it lowers the potential at depth y by (qN/ε)g, where q is the elementary charge, ε the film permittivity and g = (min(y,xs)+A1)(ts−max(y,xs)+A2)/(ts+A1+A2).
-/

open Real

namespace SlopeFactorOfADoubleGate

/-- The slope factor equals 1 plus the ratio of the centroid's equivalent distance from the front gate, A1 + xs, to its equivalent distance from the back gate, A2 + ts − xs. -/
theorem slope_factor_eq_one_add_gate_distance_ratio (ts A1 A2 xs nn : ℝ) (hts : 0 < ts) (hA1 : 0 < A1) (hA2 : 0 < A2) (hxs : 0 < xs)
    (hne : ts - xs + A2 ≠ 0) (hne1 : A2 + ts - xs ≠ 0)
    (enn : nn = (ts + A1 + A2) / (ts - xs + A2)) :
    nn = 1 + (A1 + xs) / (A2 + ts - xs) := by
  subst enn
  field_simp
  ring

/-- With the centroid at the front surface, the derivative of the slope factor with respect to xs is its value there, (ts + A1 + A2)/(ts + A2), divided by ts + A2. -/
theorem slope_factor_deriv_centroid_at_front_surface (ts A1 A2 : ℝ) (hts : 0 < ts) (hA1 : 0 < A1) (hA2 : 0 < A2) (hne : ts - 0 + A2 ≠ 0) :
    deriv (fun xs ↦ (ts + A1 + A2) / (ts - xs + A2)) 0 = (ts + A1 + A2) / (ts + A2) / (ts + A2) := by
  have hder : HasDerivAt (fun xs ↦ (ts + A1 + A2) / (ts - xs + A2)) _ 0 :=
    (hasDerivAt_const _ (ts + A1 + A2)).fun_div (((hasDerivAt_id' _).const_sub ts).add_const A2) (by positivity)
  rw [hder.deriv]
  field_simp
  ring

/-- With the centroid at the back surface, the derivative of the slope factor with respect to the distance ds from that surface is minus its value there, (ts + A1 + A2)/A2, divided by A2. -/
theorem slope_factor_deriv_centroid_at_back_surface (ts A1 A2 : ℝ) (hts : 0 < ts) (hA1 : 0 < A1) (hA2 : 0 < A2) (hne : A2 + 0 ≠ 0) :
    deriv (fun ds ↦ (ts + A1 + A2) / (A2 + ds)) 0 = (-((ts + A1 + A2) / A2)) / A2 := by
  have hder : HasDerivAt (fun ds ↦ (ts + A1 + A2) / (A2 + ds)) _ 0 :=
    (hasDerivAt_const _ (ts + A1 + A2)).fun_div ((hasDerivAt_id' _).const_add A2) (by positivity)
  rw [hder.deriv]
  ring

/-- At fixed centroid, the derivative of the slope factor with respect to the equivalent back-oxide thickness A2, taken at A2 = 0, is −(A1 + xs)/(ts − xs)². -/
theorem slope_factor_deriv_back_oxide_at_zero_thickness (ts A1 xs : ℝ) (hts : 0 < ts) (hA1 : 0 < A1) (hxs : 0 < xs) (hne : ts - xs + 0 ≠ 0)
    (hne1 : (ts - xs) ^ 2 ≠ 0) :
    deriv (fun A2 ↦ (ts + A1 + A2) / (ts - xs + A2)) 0 = (-(A1 + xs)) / (ts - xs) ^ 2 := by
  have hder : HasDerivAt (fun A2 ↦ (ts + A1 + A2) / (ts - xs + A2)) _ 0 :=
    ((hasDerivAt_id' _).const_add (ts + A1)).fun_div ((hasDerivAt_id' _).const_add (ts - xs)) (by positivity)
  rw [hder.deriv]
  ring

/-- With the centroid at mid-film, as at zero field, the derivative of the slope factor with respect to the film thickness, taken at ts = 0, is (A2 − A1)/(2·A2²). -/
theorem zero_field_slope_factor_deriv_film_thickness_at_zero (A1 A2 : ℝ) (hA1 : 0 < A1) (hA2 : 0 < A2) (hne : 0 / 2 + A2 ≠ 0) :
    deriv (fun ts ↦ (ts + A1 + A2) / (ts / 2 + A2)) 0 = (A2 - A1) / (2 * A2 ^ 2) := by
  have hder : HasDerivAt (fun ts ↦ (ts + A1 + A2) / (ts / 2 + A2)) _ 0 :=
    (((hasDerivAt_id' _).add_const A1).add_const A2).fun_div (((hasDerivAt_id' _).div_const 2).add_const A2) (by positivity)
  rw [hder.deriv]
  ring

/-- With the centroid at mid-film, the derivative of the slope factor with respect to the film thickness is (A2 − A1)/(2(ts/2 + A2)²) at any positive thickness ts. -/
theorem zero_field_slope_factor_deriv_film_thickness (ts A1 A2 : ℝ) (hts : 0 < ts) (hA1 : 0 < A1) (hA2 : 0 < A2) :
    deriv (fun ts ↦ (ts + A1 + A2) / (ts / 2 + A2)) ts = (A2 - A1) / (2 * (ts / 2 + A2) ^ 2) := by
  have hder : HasDerivAt (fun ts ↦ (ts + A1 + A2) / (ts / 2 + A2)) _ ts :=
    (((hasDerivAt_id' _).add_const A1).add_const A2).fun_div (((hasDerivAt_id' _).div_const 2).add_const A2) (by positivity)
  rw [hder.deriv]
  field_simp
  ring

/-- With the centroid at mid-film and ts = 2·A2, the slope factor is the mean of the thin-film value 1 + A1/A2 and the thick-film value 2. -/
theorem zero_field_slope_factor_halfway_at_twice_back_oxide (A1 A2 : ℝ) (hA1 : 0 < A1) (hA2 : 0 < A2) :
    (2 * A2 + A1 + A2) / (2 * A2 / 2 + A2) = (1 + A1 / A2 + 2) / 2 := by
  field_simp
  ring

/-- The slope in y of the branch of g behind the electron sheet, minus the slope of the branch in front of it, equals −1. -/
theorem sheet_charge_kernel_slope_difference_eq_neg_one (y ts A1 A2 xs : ℝ) (hy : 0 < y) (hts : 0 < ts) (hA1 : 0 < A1) (hA2 : 0 < A2)
    (hxs : 0 < xs) :
    deriv (fun y ↦ (xs + A1) * (ts - y + A2) / (ts + A1 + A2)) y - deriv (fun y ↦ (y + A1) * (ts - xs + A2) / (ts + A1 + A2)) y = -1 := by
  have hder1 : HasDerivAt (fun y ↦ (xs + A1) * (ts - y + A2) / (ts + A1 + A2)) _ y :=
    ((((hasDerivAt_id' _).const_sub ts).add_const A2).const_mul (xs + A1)).div_const (ts + A1 + A2)
  have hder2 : HasDerivAt (fun y ↦ (y + A1) * (ts - xs + A2) / (ts + A1 + A2)) _ y :=
    (((hasDerivAt_id' _).add_const A1).mul_const (ts - xs + A2)).div_const (ts + A1 + A2)
  rw [hder1.deriv, hder2.deriv]
  field_simp
  ring

end SlopeFactorOfADoubleGate
